import Mathlib

/-!
# A constant thickness offset in linear-parabolic oxide growth

A planar oxide grows by quasi-steady oxidant diffusion (coefficient Df) from fixed surface concentration Cs to an interface consuming k times the local concentration. Jf is the flux, x the thickness, Nv the oxidant molecules per oxide volume. The growth law is x²+a·x = b·(t+τ), with length a = 2·Df/k, parabolic constant b = 2·Df·Cs/Nv and linear constant b/a. The true time shift τ is tauS or th; xs is the initial thickness, X the thickness at time t.

Times are exact, but every reading is too large by the same offset dl>0, so Y = X+dl. The apparent length is aS = a−2·dl, and gS = dl·(a−dl). Readings yp, yq, yr belong to times tP, tQ, tR; sPQ = (tQ−tP)/(yq−yp) and sQR = (tR−tQ)/(yr−yq) are inverse mean growth rates. The trial polynomial c0+c1·x+c2·x² gives time from an offset-free reading x.
-/

open Real

namespace AConstantThicknessOffsetInLinear

/-- For the flux Jf = Cs/(1/k + x/Df), the diffusive flux across the oxide from the surface concentration Cs to the interface concentration Jf/k equals Jf. -/
theorem series_flux_satisfies_diffusion_balance (x Cs k Df Jf : ℝ) (hx : 0 < x) (hCs : 0 < Cs) (hk : 0 < k) (hDf : 0 < Df)
    (eJf : Jf = Cs / (1 / k + x / Df)) :
    Df * (Cs - Jf / k) / x = Jf := by
  subst eJf
  field_simp
  ring

/-- For the flux Jf = Cs/(1/k + x/Df), the growth rate Jf/Nv equals the parabolic constant 2·Df·Cs/Nv divided by 2·Df/k + 2·x. -/
theorem growth_rate_has_linear_parabolic_form (x Cs k Df Nv Jf : ℝ) (hx : 0 < x) (hCs : 0 < Cs) (hk : 0 < k) (hDf : 0 < Df)
    (hNv : 0 < Nv) (eJf : Jf = Cs / (1 / k + x / Df)) :
    Jf / Nv = 2 * Df * Cs / Nv / (2 * Df / k + 2 * x) := by
  subst eJf
  field_simp

/-- At t > 0, the thickness X = −a/2 + √((xs + a/2)² + b·t) has the time derivative b/(a + 2·X). -/
theorem thickness_curve_obeys_rate_law (a b xs t X : ℝ) (ha : 0 < a) (hb : 0 < b) (hxs : 0 < xs) (ht : 0 < t)
    (hne : a + 2 * X ≠ 0) (eX : X = (-a) / 2 + √((xs + a / 2) ^ 2 + b * t)) :
    deriv (fun t ↦ (-a) / 2 + √((xs + a / 2) ^ 2 + b * t)) t = b / (a + 2 * X) := by
  subst eX
  have hder : HasDerivAt (fun t ↦ (-a) / 2 + √((xs + a / 2) ^ 2 + b * t)) _ t :=
    ((((hasDerivAt_id' _).const_mul b).const_add ((xs + a / 2) ^ 2)).sqrt (by positivity)).const_add ((-a) / 2)
  rw [hder.deriv]
  ring

/-- The apparent time shift, computed from the initial reading xs + dl and the apparent length aS, equals the true time shift tauS plus gS/b. -/
theorem apparent_time_shift_eq_true_shift_add_offset_term (a b xs dl aS gS tauS : ℝ) (ha : 0 < a) (hb : 0 < b) (hxs : 0 < xs) (hdl : 0 < dl)
    (eaS : aS = a - 2 * dl) (egS : gS = dl * (a - dl)) (etauS : tauS = (xs ^ 2 + a * xs) / b) :
    ((xs + dl) ^ 2 + aS * (xs + dl)) / b = tauS + gS / b := by
  subst etauS egS eaS
  ring

/-- The reading Y follows a growth curve of the same form as the true thickness, with the same b, with aS in place of a and with xs + dl in place of xs. -/
theorem readings_follow_curve_of_same_form (a b xs t dl X Y aS : ℝ) (ha : 0 < a) (hb : 0 < b) (hxs : 0 < xs) (ht : 0 < t)
    (hdl : 0 < dl) (eX : X = (-a) / 2 + √((xs + a / 2) ^ 2 + b * t)) (eY : Y = X + dl)
    (eaS : aS = a - 2 * dl) :
    Y = (-aS) / 2 + √((xs + dl + aS / 2) ^ 2 + b * t) := by
  subst eaS eY eX
  ring

/-- For three offset readings on the growth curve, with nonzero denominators, (yr − yp)/(sQR − sPQ) equals the true parabolic constant b. -/
theorem three_readings_give_true_parabolic_constant (a b dl yp yq yr th tP tQ sPQ tR sQR : ℝ) (ha : 0 < a) (hb : 0 < b) (hdl : 0 < dl)
    (hyp : 0 < yp) (hyq : 0 < yq) (hyr : 0 < yr) (hth : 0 < th) (hne : yq - yp ≠ 0)
    (hne1 : yr - yq ≠ 0) (hne2 : sQR - sPQ ≠ 0)
    (etP : tP = ((yp - dl) ^ 2 + a * (yp - dl)) / b - th)
    (etQ : tQ = ((yq - dl) ^ 2 + a * (yq - dl)) / b - th)
    (esPQ : sPQ = (tQ - tP) / (yq - yp))
    (etR : tR = ((yr - dl) ^ 2 + a * (yr - dl)) / b - th)
    (esQR : sQR = (tR - tQ) / (yr - yq)) :
    (yr - yp) / (sQR - sPQ) = b := by
  subst esQR etR esPQ etQ etP
  grind

/-- For two distinct offset readings on the growth curve, the length b·sPQ − yp − yq extracted from them equals a − 2·dl. -/
theorem two_readings_give_length_lowered_by_twice_offset (a b dl yp yq th tP tQ sPQ : ℝ) (ha : 0 < a) (hb : 0 < b) (hdl : 0 < dl) (hyp : 0 < yp)
    (hyq : 0 < yq) (hth : 0 < th) (hne : yq - yp ≠ 0)
    (etP : tP = ((yp - dl) ^ 2 + a * (yp - dl)) / b - th)
    (etQ : tQ = ((yq - dl) ^ 2 + a * (yq - dl)) / b - th)
    (esPQ : sPQ = (tQ - tP) / (yq - yp)) :
    b * sPQ - yp - yq = a - 2 * dl := by
  subst esPQ etQ etP
  field_simp
  ring

/-- The quadratic with constant, linear and quadratic coefficients c0 − dl·c1 + dl²·c2, c1 − 2·dl·c2 and c2 gives the same time at the reading x + dl as the original trial polynomial gives at x. -/
theorem trial_polynomial_absorbs_offset (dl x c0 c1 c2 : ℝ) (hdl : 0 < dl) (hx : 0 < x) :
    c0 - dl * c1 + dl ^ 2 * c2 + (c1 - 2 * dl * c2) * (x + dl) + c2 * (x + dl) ^ 2 = c0 + c1 * x + c2 * x ^ 2 := by
  ring

/-- For aS ≠ 0, the relative error of the apparent linear constant b/aS with respect to the true value b/a is 2·dl/(a − 2·dl). -/
theorem relative_error_of_apparent_linear_constant (a b dl aS : ℝ) (ha : 0 < a) (hb : 0 < b) (hdl : 0 < dl) (hne : aS ≠ 0)
    (hne1 : a - 2 * dl ≠ 0) (eaS : aS = a - 2 * dl) :
    b / aS / (b / a) - 1 = 2 * dl / (a - 2 * dl) := by
  subst eaS
  field_simp
  ring

/-- At t > 0, the time derivative of the reading Y is b/(aS + 2·Y). -/
theorem readings_obey_rate_law_with_apparent_length (a b xs t dl X Y aS : ℝ) (ha : 0 < a) (hb : 0 < b) (hxs : 0 < xs) (ht : 0 < t)
    (hdl : 0 < dl) (hne : aS + 2 * Y ≠ 0) (eX : X = (-a) / 2 + √((xs + a / 2) ^ 2 + b * t))
    (eY : Y = X + dl) (eaS : aS = a - 2 * dl) :
    deriv (fun t ↦ (-a) / 2 + √((xs + a / 2) ^ 2 + b * t) + dl) t = b / (aS + 2 * Y) := by
  subst eaS eY eX
  have hder : HasDerivAt (fun t ↦ (-a) / 2 + √((xs + a / 2) ^ 2 + b * t) + dl) _ t :=
    (((((hasDerivAt_id' _).const_mul b).const_add ((xs + a / 2) ^ 2)).sqrt (by positivity)).const_add ((-a) / 2)).add_const dl
  rw [hder.deriv]
  ring

/-- The apparent interface resistance, the apparent length 2·Df/k − 2·dl divided by 2·Df, equals the true interface resistance 1/k minus the diffusion resistance dl/Df of a layer as thick as the offset. -/
theorem offset_lowers_apparent_interface_resistance (dl k Df : ℝ) (hdl : 0 < dl) (hk : 0 < k) (hDf : 0 < Df) :
    (2 * Df / k - 2 * dl) / (2 * Df) = 1 / k - dl / Df := by
  field_simp

/-- The square of the apparent length aS plus 4·b times the apparent time shift tauS + gS/b equals (a + 2·xs)², which does not contain the offset. -/
theorem apparent_constants_combination_independent_of_offset (a b xs dl aS gS tauS : ℝ) (ha : 0 < a) (hb : 0 < b) (hxs : 0 < xs) (hdl : 0 < dl)
    (eaS : aS = a - 2 * dl) (egS : gS = dl * (a - dl)) (etauS : tauS = (xs ^ 2 + a * xs) / b) :
    aS ^ 2 + 4 * b * (tauS + gS / b) = (a + 2 * xs) ^ 2 := by
  subst etauS egS eaS
  field_simp
  ring

end AConstantThicknessOffsetInLinear
